import Mathlib

/-!
# Normal modes and partial transposition for two coupled atoms

Two identical atoms move along the line joining them, with displacements x1 and x2 from equilibrium, counted positive in the same direction. Each is bound harmonically to its site with force constant kk, and a spring of constant gg couples them; both constants are positive. The normal modes are (x1 + x2)/√2, marked m, and (x1 − x2)/√2, marked p.

In thermal equilibrium the density matrix of the pair is a Gaussian, with x1, x2 as its first arguments and u1, u2 as its second. Xm and Xp are the position variances of the two modes, Pm and Pp their momentum variances, all positive, in units with ħ = 1. GT is minus the exponent of this Gaussian after x2 and u2 have been exchanged, which is the partial transposition of atom 2.
-/

open Real

namespace NormalModesAndPartialTranspositionFor

/-- The potential energy of the two coupled atoms is the sum of two separate harmonic terms, one for each normal mode. The force constants are kk for the mode (x1 + x2)/√2 and kk + 2·gg for the mode (x1 − x2)/√2. -/
theorem potential_energy_splits_into_normal_modes (x1 x2 kk gg : ℝ) (hkk : 0 < kk) (hgg : 0 < gg) :
    kk * (x1 ^ 2 + x2 ^ 2) / 2 + gg * (x1 - x2) ^ 2 / 2 = kk * (x1 + x2) ^ 2 / 4 + (kk + 2 * gg) * (x1 - x2) ^ 2 / 4 := by
  ring

/-- After the partial transposition of atom 2, the Gaussian exponent has its original form with the momentum variances Pm and Pp interchanged. The position variances Xm and Xp keep their places. -/
theorem partial_transposition_swaps_momentum_variances (x1 x2 u1 u2 Xm Xp Pm Pp GT : ℝ) (hXm : 0 < Xm) (hXp : 0 < Xp) (hPm : 0 < Pm)
    (hPp : 0 < Pp)
    (eGT : GT = (x1 + u2 + u1 + x2) ^ 2 / (16 * Xm) + Pm * (x1 + u2 - u1 - x2) ^ 2 / 4 + (x1 - u2 + u1 - x2) ^ 2 / (16 * Xp) + Pp * (x1 - u2 - u1 + x2) ^ 2 / 4) :
    GT = (x1 + x2 + u1 + u2) ^ 2 / (16 * Xm) + Pp * (x1 + x2 - u1 - u2) ^ 2 / 4 + (x1 - x2 + u1 - u2) ^ 2 / (16 * Xp) + Pm * (x1 - x2 - u1 + u2) ^ 2 / 4 := by
  subst eGT
  ring

end NormalModesAndPartialTranspositionFor
